import Mathlib

/-!
# Slope of the mean etch rate in cyclic tungsten etching

In each cycle of a tungsten etch, ozone oxidises the metal surface for a time t, and a halide vapour then removes all the oxide and no metal. Every cycle starts from the same surface. The thickness of metal consumed per cycle is assumed to be A log(1 + t/τ), with a positive length A, a positive time τ and the natural logarithm log. All other steps of the cycle together take a fixed positive time t₀. The theorems use two dimensionless quantities: u = 1 + t/τ stands for the ozone exposure, and s = t₀/τ is the duration of the other steps in units of τ. The mean etch rate, which is the metal thickness removed per cycle divided by the cycle time t + t₀, is then log u / (u − 1 + s) in units of A/τ.
-/

open Real

namespace SlopeOfTheMeanEtchRate

/-- The derivative of the dimensionless mean etch rate log u / (u − 1 + s) with respect to u is (u − 1 + s − u log u) / (u (u − 1 + s)²). -/
theorem deriv_mean_etch_rate (u s : ℝ) (hu : 0 < u) (hs : 0 < s) (hne : u - 1 + s ≠ 0)
    (hne1 : u * (u - 1 + s) ^ 2 ≠ 0) :
    deriv (fun u ↦ log u / (u - 1 + s)) u = (u - 1 + s - u * log u) / (u * (u - 1 + s) ^ 2) := by
  have hder : HasDerivAt (fun u ↦ log u / (u - 1 + s)) _ u :=
    ((hasDerivAt_id' _).log (by positivity)).fun_div (((hasDerivAt_id' _).sub_const 1).add_const s) hne
  rw [hder.deriv]
  field_simp

/-- The numerator of the slope of the mean etch rate, u − 1 + s − u log u, has the derivative −log u with respect to u. -/
theorem deriv_etch_rate_slope_numerator (u s : ℝ) (hu : 0 < u) (hs : 0 < s) :
    deriv (fun u ↦ u - 1 + s - u * log u) u = -log u := by
  have hder : HasDerivAt (fun u ↦ u - 1 + s - u * log u) _ u :=
    (((hasDerivAt_id' _).sub_const 1).add_const s).fun_sub ((hasDerivAt_id' _).fun_mul ((hasDerivAt_id' _).log (by positivity)))
  rw [hder.deriv]
  field_simp
  ring

end SlopeOfTheMeanEtchRate
